import Mathlib

/-!
# GeO transport and oxygen balance in a GeO₂ film on germanium

A GeO₂ film of thickness L lies on Ge, with local equilibrium at both faces. Dissolved GeO (diffusivity D, interface concentration c_i) diffuses outward quasi-steadily with flux J. At the surface it evaporates (flux E) or is oxidised: J − E = 2h_O(q_a−q_s)/(k_BT). The gas-side mass-transfer coefficients are h_G (GeO) and h_O (O₂). The GeO pressures are p_i (interface) and p_s (surface); the O₂ pressures are q_* (interface), q_s (surface) and q_a (GeO-free ambient).

The pressure ratios are r = p_i/p_s and us = p_s/p_i; mass action gives q_s = q_*/us². At distance x from the interface, the GeO concentration obeys c/c_i = 1 − (1−1/r)x/L. With the flux unit F = h_G·p_i/(k_BT), ls = Dc_i/(LF) is the film's permeability, As = 2h_O·q_a/(h_G·p_i) the oxygen supply, and es = 2h_O·q_*/(h_G·p_i) the oxide's scaled dissociation pressure.
-/

open Real

namespace GeoTransportAndOxygenBalanceIn

/-- At depth L/(√r + 1) below the surface, the linear GeO profile has c/c_i = 1/√r, the value at which half the drop of the GeO chemical potential is spent. -/
theorem concentration_ratio_at_half_drop_depth (r : ℝ) (hr : 0 < r) :
    1 - (1 - 1 / r) * (1 - 1 / (√r + 1)) = 1 / √r := by
  grind

/-- In units of F, the oxidised GeO flux ls(1 − us) − us minus twice the arriving O₂ flux, As − es/us², equals the negative of (1 + ls)us + As − ls − es/us². -/
theorem surface_balance_in_reduced_form (ls As es us : ℝ) (hls : 0 < ls) (hAs : 0 < As) (hes : 0 < es) (hus : 0 < us) :
    ls * (1 - us) - us - (As - es / us ^ 2) = -((1 + ls) * us + As - ls - es / us ^ 2) := by
  ring

/-- The oxygen supply that satisfies the surface balance, ls − (1 + ls)us + es/us², has derivative −(1 + ls + 2es/us³) with respect to us at fixed ls and es. -/
theorem deriv_oxygen_supply_wrt_surface_pressure_ratio (ls es us : ℝ) (hls : 0 < ls) (hes : 0 < es) (hus : 0 < us) :
    deriv (fun us ↦ ls - (1 + ls) * us + es / us ^ 2) us = -(1 + ls + 2 * es / us ^ 3) := by
  have hder : HasDerivAt (fun us ↦ ls - (1 + ls) * us + es / us ^ 2) _ us :=
    (((hasDerivAt_id' _).const_mul (1 + ls)).const_sub ls).fun_add ((hasDerivAt_const _ es).fun_div ((hasDerivAt_id' _).fun_pow 2) (by positivity))
  rw [hder.deriv]
  field_simp
  ring

/-- At us = ls/(2 + ls), where the net oxide gain J/2 − E vanishes, the oxygen supply that satisfies the surface balance equals ls/(2 + ls) + es(2 + ls)²/ls². -/
theorem oxygen_supply_at_growth_threshold (ls es : ℝ) (hls : 0 < ls) (hes : 0 < es) :
    ls - (1 + ls) * (ls / (2 + ls)) + es / (ls / (2 + ls)) ^ 2 = ls / (2 + ls) + es * (2 + ls) ^ 2 / ls ^ 2 := by
  field_simp
  ring

end GeoTransportAndOxygenBalanceIn
